import Mathlib

/-!
# Sensitivity of the twofold image length in a multimode slab

A lossless slab waveguide has hard walls at which the field vanishes. Its propagation constants are taken in parabolic form, that is, up to the term quadratic in the transverse wavenumber. A field that is even about the middle of the slab then becomes two equal copies of itself after the length ni · Wd² / (2 · la). Here Wd is the effective width of the slab, la the vacuum wavelength and ni the effective index, which depends on neither width nor wavelength. This image length is the starting point of the theorems, which concern its relative change per relative change of Wd or la, in the sense of a logarithmic derivative.
-/

open Real

namespace SensitivityOfTheTwofoldImageLength

/-- The logarithmic derivative of the image length with respect to the slab width, at fixed wavelength and index, is 2. -/
theorem image_length_log_deriv_width_eq_two (Wd la ni : ℝ) (hWd : 0 < Wd) (hla : 0 < la) (hni : 0 < ni) :
    deriv (fun Wd ↦ ni * Wd ^ 2 / (2 * la)) Wd * Wd / (ni * Wd ^ 2 / (2 * la)) = 2 := by
  have hder : HasDerivAt (fun Wd ↦ ni * Wd ^ 2 / (2 * la)) _ Wd :=
    (((hasDerivAt_id' _).fun_pow 2).const_mul ni).div_const (2 * la)
  rw [hder.deriv]
  field_simp
  ring

/-- The logarithmic derivative of the image length with respect to the vacuum wavelength, at fixed width and index, is −1. -/
theorem image_length_log_deriv_wavelength_eq_neg_one (Wd la ni : ℝ) (hWd : 0 < Wd) (hla : 0 < la) (hni : 0 < ni) :
    deriv (fun la ↦ ni * Wd ^ 2 / (2 * la)) la * la / (ni * Wd ^ 2 / (2 * la)) = -1 := by
  have hder : HasDerivAt (fun la ↦ ni * Wd ^ 2 / (2 * la)) _ la :=
    (hasDerivAt_const _ (ni * Wd ^ 2)).fun_div ((hasDerivAt_id' _).const_mul 2) (by positivity)
  rw [hder.deriv]
  field_simp
  ring

end SensitivityOfTheTwofoldImageLength
